import Mathlib

/-!
# Thermal photon occupation after a chain of matched attenuators

A wave of angular frequency ω travels along a lossless single-mode line through linear, reflectionless attenuators, each at its own temperature and with independent noise. An attenuator of power ratio r (incident over transmitted power) at temperature T turns an incident thermal occupation n into n/r + (1 − 1/r)·b(T), where b(T) = 1/(exp(ħω/(k_B·T)) − 1) is the Bose occupation. This single-stage law is taken as the premise, and the theorems are algebraic identities for its repeated application.

The symbols r1, r2, r3 are the power ratios of attenuators 1, 2, 3, and p1, p2, p3 are the Bose occupations at their temperatures. The symbol p0 is the thermal occupation entering the first attenuator that the wave meets; for a matched source it is the Bose occupation at the source temperature. Physically each power ratio is at least 1; the theorems assume only that all these quantities are positive.
-/

open Real

namespace ThermalPhotonOccupationAfterAChain

/-- The occupation after attenuators 1, 2 and 3, passed in this order, equals the Bose occupation p3 of the last one plus the differences p0 − p1, p1 − p2 and p2 − p3. Each difference is divided by the total power ratio from that step to the end of the chain: r1·r2·r3, r2·r3 and r3, respectively. -/
theorem three_stage_occupation_as_sum_of_attenuated_steps (p0 p1 p2 p3 r1 r2 r3 : ℝ) (hp0 : 0 < p0) (hp1 : 0 < p1) (hp2 : 0 < p2) (hp3 : 0 < p3)
    (hr1 : 0 < r1) (hr2 : 0 < r2) (hr3 : 0 < r3) :
    ((p0 / r1 + (1 - 1 / r1) * p1) / r2 + (1 - 1 / r2) * p2) / r3 + (1 - 1 / r3) * p3 = p3 + (p0 - p1) / (r1 * r2 * r3) + (p1 - p2) / (r2 * r3) + (p2 - p3) / r3 := by
  ring

/-- For the same incident occupation p0, the output occupation with attenuator 2 placed before attenuator 1 minus that with attenuator 1 placed before attenuator 2 equals (1 − 1/r1)(1 − 1/r2)(p1 − p2), independently of p0. -/
theorem occupation_change_on_swapping_adjacent_attenuators (p0 p1 p2 r1 r2 : ℝ) (hp0 : 0 < p0) (hp1 : 0 < p1) (hp2 : 0 < p2) (hr1 : 0 < r1)
    (hr2 : 0 < r2) :
    (p0 / r2 + (1 - 1 / r2) * p2) / r1 + (1 - 1 / r1) * p1 - ((p0 / r1 + (1 - 1 / r1) * p1) / r2 + (1 - 1 / r2) * p2) = (1 - 1 / r1) * (1 - 1 / r2) * (p1 - p2) := by
  ring

end ThermalPhotonOccupationAfterAChain
